import Mathlib

/-!
# Bandwidth density of parallel lines between two grounded planes

Parallel lines of length L, width w, spacing s, thickness t and resistivity rho lie between two grounded planes, each a gap H away, in an insulator of absolute permittivity eps. Neighbouring lines count as grounded, and facing surfaces are parallel-plate capacitors. A line has resistance R = rho·L/(wt) and capacitance C = eps·L·(2t/s + 2w/H); RC is their product. It carries K/RC bits per unit time, K being a pure number, so the bandwidth density is B = K/(RC·(w + s)).

With a = √(tH), the scaled width and spacing are x = w/a and y = s/a. Further, Bmax = Ka/(8·rho·eps·L²), q = y + 1/y, and bx stands for B/Bmax at fixed spacing. Finally, Bsat = Kws/(2·rho·eps·L²·(w + s)) and p = tH/(ws). All quantities are positive.
-/

open Real

namespace BandwidthDensityOfParallelLinesBetween

/-- The product of a line's resistance and capacitance is RC = 2·rho·eps·L²·(1/(ws) + 1/(tH)). -/
theorem rc_product_in_terms_of_ws_and_th (w s t H L rho eps RC : ℝ) (hw : 0 < w) (hs : 0 < s) (ht : 0 < t) (hH : 0 < H)
    (hL : 0 < L) (hrho : 0 < rho) (heps : 0 < eps)
    (eRC : RC = rho * L / (w * t) * (eps * L * (2 * t / s + 2 * w / H))) :
    RC = 2 * rho * eps * L ^ 2 * (1 / (w * s) + 1 / (t * H)) := by
  subst eRC
  field_simp

/-- For width w = xa and spacing s = ya, the bandwidth density equals Bmax·4/(x + 1/x + y + 1/y). -/
theorem bandwidth_density_in_scaled_width_and_spacing (t H L rho eps K x y a Bmax : ℝ) (ht : 0 < t) (hH : 0 < H) (hL : 0 < L) (hrho : 0 < rho)
    (heps : 0 < eps) (hK : 0 < K) (hx : 0 < x) (hy : 0 < y) (ea : a = √(t * H))
    (eBmax : Bmax = K * a / (8 * rho * eps * L ^ 2)) :
    K / (rho * L / (x * a * t) * (eps * L * (2 * t / (y * a) + 2 * (x * a) / H)) * (x * a + y * a)) = Bmax * 4 / (x + 1 / x + y + 1 / y) := by
  subst eBmax ea
  field_simp
  rw [Real.sq_sqrt (by positivity)]
  ring

/-- For a positive scaled width x, the sum x + 1/x equals 2 plus the square of √x − 1/√x. -/
theorem sum_with_reciprocal_eq_two_add_square (x : ℝ) (hx : 0 < x) :
    x + 1 / x = 2 + (√x - 1 / √x) ^ 2 := by
  field_simp
  rw [Real.sq_sqrt (by positivity)]
  ring

/-- When width and spacing both equal a = √(tH), the bandwidth density equals Bmax = Ka/(8·rho·eps·L²). -/
theorem bandwidth_density_eq_bmax_at_geometric_mean (t H L rho eps K a Bmax : ℝ) (ht : 0 < t) (hH : 0 < H) (hL : 0 < L) (hrho : 0 < rho)
    (heps : 0 < eps) (hK : 0 < K) (ea : a = √(t * H))
    (eBmax : Bmax = K * a / (8 * rho * eps * L ^ 2)) :
    K / (rho * L / (a * t) * (eps * L * (2 * t / a + 2 * a / H)) * (a + a)) = Bmax := by
  subst eBmax ea
  field_simp
  rw [Real.sq_sqrt (by positivity)]
  ring

/-- If the relative bandwidth density is bx = 4x/(1 + qx + x²), it can also be written as 4/(x + 1/x + q). -/
theorem two_forms_of_relative_density_at_fixed_spacing (x q bx : ℝ) (hx : 0 < x) (hq : 0 < q) (ebx : bx = 4 * x / (1 + q * x + x ^ 2)) :
    bx = 4 / (x + 1 / x + q) := by
  subst ebx
  field_simp
  ring

/-- The bandwidth density equals Bsat·p/(1 + p), where p = tH/(ws). -/
theorem bandwidth_density_in_saturation_form (w s t H L rho eps K RC B Bsat p : ℝ) (hw : 0 < w) (hs : 0 < s) (ht : 0 < t) (hH : 0 < H)
    (hL : 0 < L) (hrho : 0 < rho) (heps : 0 < eps) (hK : 0 < K)
    (eRC : RC = rho * L / (w * t) * (eps * L * (2 * t / s + 2 * w / H)))
    (eB : B = K / (RC * (w + s)))
    (eBsat : Bsat = K * w * s / (2 * rho * eps * L ^ 2 * (w + s))) (ep : p = t * H / (w * s)) :
    B = Bsat * p / (1 + p) := by
  subst ep eBsat eB eRC
  field_simp
  ring

end BandwidthDensityOfParallelLinesBetween
